import Mathlib

/-!
# Short-range exchange from a model GGA hole: prefactors, limiting terms and derivatives

In atomic units, a spin-unpolarized density n = k³/(3π²) has Fermi wavevector k and uniform-gas exchange energy per electron ε_unif = −3k/(4π). The spherically averaged exchange hole at distance u is modelled as n·J(y), y = k·u, with J(0) = −1/2 and total charge −1. The kernel erfc(om·u)/u, with range-separation parameter om and v = om/k, gives the short-range exchange energy per electron ε_unif·F, where F(v) = −(8/9)∫₀^∞ y·J·erfc(v·y) dy. The limiting forms F(0) − (4√π/3)·v for small v and 1/(9v²) for large v are taken as given. The Henderson–Janesko–Scuseria hole contains a polynomial times exp(−lam·y²), where lam = D + z, with D constant and z dependent on the density gradient. A Gaussian exp(−p·y²) in J contributes φ(p) = −4(1 − v/√(p+v²))/(9p) to F. Abbreviations: Rl = √(lam+v²), ch = v/Rl, P2 = 1 − 3·ch/2 + ch³/2.
-/

open Real

namespace ShortRangeExchangeFromAModel

/-- The prefactor 4πn/k³ of ∫₀^∞ y²·J dy in the total charge of the hole equals 4/(3π), independent of the density. -/
theorem hole_normalization_prefactor (k : ℝ) (hk : 0 < k) :
    4 * π * (k ^ 3 / (3 * π ^ 2)) / k ^ 3 = 4 / (3 * π) := by
  field_simp

/-- The prefactor 2πn/k² of ∫₀^∞ y·J dy in the exchange energy per electron, divided by ε_unif, equals −8/9. -/
theorem enhancement_factor_prefactor (k : ℝ) (hk : 0 < k) (hne : (-3) * k / (4 * π) ≠ 0) :
    2 * π * (k ^ 3 / (3 * π ^ 2)) / k ^ 2 / ((-3) * k / (4 * π)) = (-8) / 9 := by
  field_simp
  ring

/-- The linear term −(4√π/3)·v of the short-range factor at small v, multiplied by ε_unif, equals om/√π, independent of the density. -/
theorem small_v_linear_energy_term (k om : ℝ) (hk : 0 < k) (hom : 0 < om) :
    (-3) * k / (4 * π) * ((-4) * √π / 3) * (om / k) = om / √π := by
  grind

/-- The leading term 1/(9v²) of the short-range factor at large v, multiplied by ε_unif, equals −πn/(4·om²). -/
theorem large_v_leading_energy_term (k om : ℝ) (hk : 0 < k) (hom : 0 < om) :
    (-3) * k / (4 * π) / (9 * (om / k) ^ 2) = (-π) * (k ^ 3 / (3 * π ^ 2)) / (4 * om ^ 2) := by
  field_simp
  ring

/-- For positive v, D and z, the derivative of ch = v/√(D + z + v²) with respect to D, at fixed z and v, is −ch·(1 − ch²)/(2·lam). -/
theorem deriv_ch_wrt_gaussian_exponent (v D z lam Rl ch : ℝ) (hv : 0 < v) (hD : 0 < D) (hz : 0 < z) (elam : lam = D + z)
    (eRl : Rl = √(lam + v ^ 2)) (ech : ch = v / Rl) :
    deriv (fun D ↦ v / √(D + z + v ^ 2)) D = (-ch) * (1 - ch ^ 2) / (2 * lam) := by
  subst ech eRl elam
  have hder : HasDerivAt (fun D ↦ v / √(D + z + v ^ 2)) _ D :=
    (hasDerivAt_const _ v).fun_div ((((hasDerivAt_id' _).add_const z).add_const (v ^ 2)).sqrt (by positivity)) (by positivity)
  rw [hder.deriv]
  field_simp
  rw [Real.sq_sqrt (by positivity)]
  ring

/-- For positive v, D and z, minus the derivative of the Gaussian contribution φ(p) with respect to p, at fixed v and evaluated at p = lam, equals −4·P2/(9·lam²). -/
theorem neg_deriv_gaussian_contribution_eq_p2_term (v D z lam Rl ch P2 : ℝ) (hv : 0 < v) (hD : 0 < D) (hz : 0 < z) (elam : lam = D + z)
    (eRl : Rl = √(lam + v ^ 2)) (ech : ch = v / Rl) (eP2 : P2 = 1 - 3 * ch / 2 + ch ^ 3 / 2) :
    -deriv (fun p ↦ (-4) * (1 - v / √(p + v ^ 2)) / (9 * p)) lam = (-4) * P2 / (9 * lam ^ 2) := by
  subst eP2 ech eRl elam
  have hder : HasDerivAt (fun p ↦ (-4) * (1 - v / √(p + v ^ 2)) / (9 * p)) _ (D + z) :=
    ((((hasDerivAt_const _ v).fun_div (((hasDerivAt_id' _).add_const (v ^ 2)).sqrt (by positivity)) (by positivity)).const_sub 1).const_mul (-4)).fun_div ((hasDerivAt_id' _).const_mul 9) (by positivity)
  rw [hder.deriv]
  field_simp
  rw [Real.sq_sqrt (by positivity)]
  ring

end ShortRangeExchangeFromAModel
